import Mathlib

/-!
# Green function of the linear chain and its harmonic counterpart

An infinite linear chain has one orthonormal state per site, site energy zero and the matrix element −t between nearest neighbours. Its Green function at energy z, between sites l and m, is the diagonal element times lam^|l−m|. Here lam is the factor per site of distance, with lam < 1 for the decaying solution, and z = −t(lam + 1/lam). A real, positive lam of this kind belongs to an energy below the band.

The last theorem concerns a chain of equal atoms of mass M, joined by nearest-neighbour springs of constant K. There t stands for K/M, x is the squared angular frequency ω², and x − 2t takes the place of z.
-/

open Real

namespace GreenFunctionOfTheLinearChain

/-- For lam ≠ 1, the diagonal element 1/(t(lam − 1/lam)) satisfies the Green function equation at the source site: its product with z + 2t·lam is 1. -/
theorem diagonal_green_function_solves_source_site_equation (lam t : ℝ) (hlam : 0 < lam) (ht : 0 < t) (hne : t * (lam - 1 / lam) ≠ 0) :
    ((-t) * (lam + 1 / lam) + 2 * t * lam) / (t * (lam - 1 / lam)) = 1 := by
  grind

/-- The square of t(lam − 1/lam), the reciprocal of the diagonal element, is z² − 4t². -/
theorem inverse_diagonal_green_function_sq (lam t : ℝ) (hlam : 0 < lam) (ht : 0 < t) :
    (t * (lam - 1 / lam)) ^ 2 = ((-t) * (lam + 1 / lam)) ^ 2 - 4 * t ^ 2 := by
  field_simp
  ring

/-- For the harmonic chain, the expression z² − 4t² with z replaced by ω² − 2K/M equals ω²(ω² − 4K/M). -/
theorem harmonic_chain_radicand_factorization (t x : ℝ) (ht : 0 < t) (hx : 0 < x) :
    (x - 2 * t) ^ 2 - 4 * t ^ 2 = x * (x - 4 * t) := by
  ring

end GreenFunctionOfTheLinearChain
